import Mathlib

/-!
# Dissociative adsorption on surface dimers with pairing energy

A diatomic gas A₂ adsorbs as atoms on a surface of identical, independent dimers. Each dimer has two equivalent sites, and each site holds at most one atom. Gas and adsorbed layer are in equilibrium at temperature T.

The activity of an adsorbed atom is z = q·exp(μ/kT), where q is the partition function of a single atom on a given site, μ the chemical potential of an adsorbed atom and k the Boltzmann constant. The pairing factor is g = exp(ε/kT), where ε is the energy released when two atoms from two singly occupied dimers are brought together on one dimer. The grand partition function of one dimer is 1 + 2z + gz², and the coverage is the fraction of occupied sites. The symbol u stands for gz², the statistical weight of a doubly occupied dimer. Strong pairing means g → ∞ at fixed u.
-/

open Real

namespace DissociativeAdsorptionOnSurfaceDimersWith

/-- The coverage, obtained as half of z times the derivative with respect to z of the logarithm of the dimer's grand partition function, is (z + gz²)/(1 + 2z + gz²). -/
theorem coverage_from_grand_partition_function (z g : ℝ) (hz : 0 < z) (hg : 0 < g) :
    z * deriv (fun z ↦ log (1 + 2 * z + g * z ^ 2)) z / 2 = (z + g * z ^ 2) / (1 + 2 * z + g * z ^ 2) := by
  have hder : HasDerivAt (fun z ↦ log (1 + 2 * z + g * z ^ 2)) _ z :=
    ((((hasDerivAt_id' _).const_mul 2).const_add 1).fun_add (((hasDerivAt_id' _).fun_pow 2).const_mul g)).log (by positivity)
  rw [hder.deriv]
  ring

/-- The coverage, written in terms of z and u, minus the strong-pairing expression u/(1 + u) equals z(1 − u)/((1 + u)(1 + 2z + u)). -/
theorem coverage_sub_strong_pairing_coverage (z u : ℝ) (hz : 0 < z) (hu : 0 < u) :
    (z + u) / (1 + 2 * z + u) - u / (1 + u) = z * (1 - u) / ((1 + u) * (1 + 2 * z + u)) := by
  field_simp
  ring

end DissociativeAdsorptionOnSurfaceDimersWith
